import Mathlib

/-!
# Ferroelectric fatigue with recovery of pinned regions

In a statistical model of ferroelectric fatigue, field cycling blocks regions of a film, and blocked regions can be freed again. All regions switch at the start. In the first theorem, q is the probability per cycle that a switching region is blocked, w the probability per cycle that a blocked region is freed, and x the number of cycles, treated as continuous. For q + w ≪ 1, the fraction of regions with this q that still switch is (w + q·exp(−(q + w)x))/(q + w).

In the second theorem, x is instead the blocking probability per cycle times a fixed total number of cycles. The blocking probabilities are spread log-uniformly over the regions. To first order in the freeing probability, the gain in switching fraction due to freeing is then proportional to the integral of ((1 − exp(−x))/x − exp(−x))/x over x.
-/

open Real

namespace FerroelectricFatigueWithRecoveryOfPinned

/-- The derivative of the switching fraction (w + q·exp(−(q + w)x))/(q + w) with respect to the cycle number x is −q·exp(−(q + w)x). -/
theorem deriv_switching_fraction_with_recovery (q w x : ℝ) (hq : 0 < q) (hw : 0 < w) (hx : 0 < x) :
    deriv (fun x ↦ (w + q * exp ((-(q + w)) * x)) / (q + w)) x = (-q) * exp ((-(q + w)) * x) := by
  have hder : HasDerivAt (fun x ↦ (w + q * exp ((-(q + w)) * x)) / (q + w)) _ x :=
    ((((hasDerivAt_id' _).const_mul (-(q + w))).exp.const_mul q).const_add w).div_const (q + w)
  rw [hder.deriv]
  field_simp

/-- For x > 0, the integrand of the first-order gain from freeing, ((1 − exp(−x))/x − exp(−x))/x, is the derivative of −(1 − exp(−x))/x with respect to x. -/
theorem recovery_gain_integrand_antiderivative (x : ℝ) (hx : 0 < x) :
    deriv (fun x ↦ (-(1 - exp (-x))) / x) x = ((1 - exp (-x)) / x - exp (-x)) / x := by
  have hder : HasDerivAt (fun x ↦ (-(1 - exp (-x))) / x) _ x :=
    ((hasDerivAt_id' _).fun_neg.exp.const_sub 1).fun_neg.fun_div (hasDerivAt_id' _) (by positivity)
  rw [hder.deriv]
  field_simp
  ring

end FerroelectricFatigueWithRecoveryOfPinned
